import Mathlib

/-!
# Static optomechanical bistability: steady-state cubic and threshold power

A laser drives a cavity whose resonance ω_c − Gx depends linearly on the displacement x of a harmonically bound membrane. Field and displacement are classical mean values. With detuning Δ = ω_laser − ω_c, steady states obey

n[(Δ + ħG²n/k)² + κ²/4] = n_max κ²/4.

Here nn is the photon number n, nx its resonant peak n_max, kk the spring stiffness k, hb is ħ, GG the coupling G, and KK the cavity energy decay rate κ. The dimensionless variables are the frequency shift s = 2ħG²n/(kκ), detuning d = −2Δ/κ (positive for red detuning) and drive q = 2ħG²n_max/(kκ).

Further, κ = κ₀ + κ₁, with κ₁ from the input mirror and κ₀ from other losses, and y = κ₁/κ₀. The threshold power for bistability is proportional to κ³/κ₁, hence to (1 + y)³/y at fixed κ₀. All theorem variables are positive.
-/

open Real

namespace StaticOptomechanicalBistabilitySteadyStateCubic

/-- With n and n_max expressed through s and q, the left side of the steady-state equation minus its right side, multiplied by 8ħG²/(kκ³), equals s[1 + (s − d)²] − q. -/
theorem steady_state_equation_dimensionless_form (s d q kk hb GG KK nn nx : ℝ) (hs : 0 < s) (hd : 0 < d) (hq : 0 < q) (hkk : 0 < kk)
    (hhb : 0 < hb) (hGG : 0 < GG) (hKK : 0 < KK) (enn : nn = kk * KK * s / (2 * hb * GG ^ 2))
    (enx : nx = kk * KK * q / (2 * hb * GG ^ 2)) :
    (nn * (((-KK) * d / 2 + hb * GG ^ 2 * nn / kk) ^ 2 + KK ^ 2 / 4) - nx * KK ^ 2 / 4) * 8 * hb * GG ^ 2 / (kk * KK ^ 3) = s * (1 + (s - d) ^ 2) - q := by
  subst enx enn
  field_simp
  ring

/-- At fixed detuning d, the derivative of the steady-state cubic s[1 + (s − d)²] with respect to the shift s is 3s² − 4ds + d² + 1. -/
theorem slope_of_steady_state_cubic (s d : ℝ) (hs : 0 < s) (hd : 0 < d) :
    deriv (fun s ↦ s * (1 + (s - d) ^ 2)) s = 3 * s ^ 2 - 4 * d * s + d ^ 2 + 1 := by
  have hder : HasDerivAt (fun s ↦ s * (1 + (s - d) ^ 2)) _ s :=
    (hasDerivAt_id' _).fun_mul ((((hasDerivAt_id' _).sub_const d).fun_pow 2).const_add 1)
  rw [hder.deriv]
  ring

/-- At the threshold detuning d = √3 and drive q = 8/(3√3), the expression s[1 + (s − d)²] − q equals (s − 2/√3)³, so its three roots coincide at s = 2/√3. -/
theorem triple_root_at_bistability_threshold (s : ℝ) (hs : 0 < s) :
    s * (1 + (s - √3) ^ 2) - 8 / (3 * √3) = (s - 2 / √3) ^ 3 := by
  grind

/-- For the factor (1 + y)³/y of the threshold power, y times the derivative of its logarithm with respect to y equals 3y/(1 + y) − 1, that is, 3κ₁/κ − 1. -/
theorem log_slope_of_threshold_power_in_input_mirror_rate (y : ℝ) (hy : 0 < y) :
    y * deriv (fun y ↦ log ((1 + y) ^ 3 / y)) y = 3 * y / (1 + y) - 1 := by
  have hder : HasDerivAt (fun y ↦ log ((1 + y) ^ 3 / y)) _ y :=
    ((((hasDerivAt_id' _).const_add 1).fun_pow 3).fun_div (hasDerivAt_id' _) (by positivity)).log (by positivity)
  rw [hder.deriv]
  field_simp
  ring

end StaticOptomechanicalBistabilitySteadyStateCubic
